import Mathlib

/-!
# Gray phonon conduction across a film between black contacts

Phonons with a single speed vs and mean free path l carry heat steadily through a film of thickness Ls between two black contacts. Scattering is isotropic and conserves energy. The position x is measured from the hot contact towards the cold one, and u is the direction cosine along x. The film temperature is T0 − g·x, so T0 is its value in the film at x = 0, not the contact temperature, and g is minus its slope. The phonon distribution phi is expressed as a temperature: the energy density per unit u, relative to equilibrium at the cold contact's temperature Tc, is (Cs/2)(phi − Tc), with Cs the volumetric heat capacity. The bulk conductivity is ks = Cs·vs·l/3. The effective conductivity kes, heat flux times Ls over the temperature difference of the contacts, comes from matching the linear solution to the flux emitted by each contact.
-/

open Real

namespace GrayPhononConductionAcrossAFilm

/-- The phonon distribution T0 − g·x + l·g·u satisfies the steady gray Boltzmann equation with the local temperature T0 − g·x. -/
theorem linear_distribution_satisfies_gray_boltzmann_equation (x g l T0 u phi : ℝ) (hx : 0 < x) (hg : 0 < g) (hl : 0 < l) (hT0 : 0 < T0)
    (ephi : phi = T0 - g * x + l * g * u) :
    l * u * deriv (fun x ↦ T0 - g * x + l * g * u) x = T0 - g * x - phi := by
  subst ephi
  have hder : HasDerivAt (fun x ↦ T0 - g * x + l * g * u) _ x :=
    (((hasDerivAt_id' _).const_mul g).const_sub T0).add_const (l * g * u)
  rw [hder.deriv]
  ring

/-- The film thickness divided by the sum of the interior thermal resistance Ls/ks and the total contact resistance 4/(Cs·vs), both for unit area, equals the effective conductivity ks/(1 + 4l/(3Ls)). -/
theorem effective_conductivity_from_series_resistances (l Ls Cs vs ks kes : ℝ) (hl : 0 < l) (hLs : 0 < Ls) (hCs : 0 < Cs) (hvs : 0 < vs)
    (eks : ks = Cs * vs * l / 3) (ekes : kes = ks / (1 + 4 * l / (3 * Ls))) :
    Ls / (Ls / ks + 4 / (Cs * vs)) = kes := by
  subst ekes eks
  field_simp

end GrayPhononConductionAcrossAFilm
